import Mathlib

/-!
# Temperature dependence of the sublimation flux into vacuum

A solid, such as ZrF₄ on a chamber wall, sublimes into vacuum at absolute temperature Ts. Its vapour is an ideal gas of molar mass Ms, and Rs is the gas constant. The molar enthalpy of sublimation Ls and the sticking coefficient ss are constant, the solid's molar volume is neglected, and its emission is the same in vacuum as at equilibrium.

The vapour pressure is then pr·exp(Ls/Rs·(1/Tr − 1/Ts)), where pr is its value at the reference temperature Tr. The molar flux per unit area is Φ = ss·pr·exp(−Ls/(Rs·Ts))/√(2π·Ms·Rs·Ts); in this formula pr instead denotes the prefactor p* of the vapour pressure written as p*·exp(−Ls/(Rs·Ts)). With x = Ls/(Rs·Ts), Φ is a constant times √x·exp(−x). The theorems take these formulas as given and compute derivatives. All variables are positive, and log is the natural logarithm.
-/

open Real

namespace TemperatureDependenceOfTheSublimationFlux

/-- The logarithm of the vapour pressure pr·exp(Ls/Rs·(1/Tr − 1/Ts)) has the derivative Ls/(Rs·Ts²) with respect to the temperature Ts. This pressure law thus satisfies the Clausius–Clapeyron equation. -/
theorem deriv_log_vapour_pressure (Ls Rs Ts Tr pr : ℝ) (hLs : 0 < Ls) (hRs : 0 < Rs) (hTs : 0 < Ts) (hTr : 0 < Tr)
    (hpr : 0 < pr) :
    deriv (fun Ts ↦ log (pr * exp (Ls / Rs * (1 / Tr - 1 / Ts)))) Ts = Ls / (Rs * Ts ^ 2) := by
  have hder : HasDerivAt (fun Ts ↦ log (pr * exp (Ls / Rs * (1 / Tr - 1 / Ts)))) _ Ts :=
    (((((hasDerivAt_const _ 1).fun_div (hasDerivAt_id' _) (by positivity)).const_sub (1 / Tr)).const_mul (Ls / Rs)).exp.const_mul pr).log (by positivity)
  rw [hder.deriv]
  field_simp
  ring

/-- For x > 0, the dimensionless flux √x·exp(−x) has the derivative (1/2 − x)·exp(−x)/√x with respect to x. -/
theorem deriv_dimensionless_flux (x : ℝ) (hx : 0 < x) :
    deriv (fun x ↦ √x * exp (-x)) x = (1 / 2 - x) * exp (-x) / √x := by
  have hder : HasDerivAt (fun x ↦ √x * exp (-x)) _ x :=
    ((hasDerivAt_id' _).sqrt (by positivity)).fun_mul (hasDerivAt_id' _).fun_neg.exp
  rw [hder.deriv]
  field_simp
  rw [Real.sq_sqrt (by positivity)]
  ring

/-- The temperature Ts times the derivative of log Φ with respect to Ts equals Ls/(Rs·Ts) − 1/2. Here Φ is the sublimation flux into vacuum, with pr standing for the vapour pressure prefactor p*. -/
theorem logarithmic_temperature_sensitivity_of_flux (Ls Rs Ts pr ss Ms : ℝ) (hLs : 0 < Ls) (hRs : 0 < Rs) (hTs : 0 < Ts) (hpr : 0 < pr)
    (hss : 0 < ss) (hMs : 0 < Ms) :
    Ts * deriv (fun Ts ↦ log (ss * pr * exp ((-Ls) / (Rs * Ts)) / √(2 * π * Ms * Rs * Ts))) Ts = Ls / (Rs * Ts) - 1 / 2 := by
  have hder : HasDerivAt (fun Ts ↦ log (ss * pr * exp ((-Ls) / (Rs * Ts)) / √(2 * π * Ms * Rs * Ts))) _ Ts :=
    ((((hasDerivAt_const _ (-Ls)).fun_div ((hasDerivAt_id' _).const_mul Rs) (by positivity)).exp.const_mul (ss * pr)).fun_div (((hasDerivAt_id' _).const_mul (2 * π * Ms * Rs)).sqrt (by positivity)) (by positivity)).log (by positivity)
  rw [hder.deriv]
  field_simp
  rw [Real.sq_sqrt (by positivity)]
  ring

end TemperatureDependenceOfTheSublimationFlux
